import Mathlib

/-!
# Trapped one-dimensional fermions with a quartic correction: first-order identities

M non-interacting, spin-polarised fermions on a line have the harmonic-trap ground state Ψ₀ with energy E₀ = M²/2 (energies in ħω, lengths in √(ħ/mω)). The trap is perturbed by g·p₄, where g > 0 and pₖ sums the k-th powers of the positions. To first order in g, the state is Ψ₀(1 + g·f) and the energy is E₀ + g·E₁, with E₁ = M(2M²+1)/4 and f = −p₄/4 − M·p₂/2 − p₁²/4 + 3E₁/4. Brackets denote averages over |Ψ₀|². Taken as given are these results, ⟨p₄⟩ = E₁, ⟨p₂⟩ = M²/2, ⟨p₁²⟩ = M/2, the two contributions to ⟨f²⟩, and the first-order energy √kap·E₀ + g·E₁/kap when the harmonic potential is multiplied by kap. M is treated as a positive real number. For three particles, x, y, z are the positions, and p1, p2 stand for p₁, p₂.
-/

open Real

namespace TrappedOneDimensionalFermionsWithA

/-- For three particles, the sum of xᵢ² + xᵢxⱼ + xⱼ² over all pairs of positions equals (3 − 3/2)·p₂ + p₁²/2. -/
theorem pair_sum_in_power_sums_three_particles (x y z p1 p2 : ℝ) (ep1 : p1 = x + y + z) (ep2 : p2 = x ^ 2 + y ^ 2 + z ^ 2) :
    x ^ 2 + x * y + y ^ 2 + (x ^ 2 + x * z + z ^ 2) + (y ^ 2 + y * z + z ^ 2) = (3 - 3 / 2) * p2 + p1 ^ 2 / 2 := by
  subst ep2 ep1
  ring

/-- With the given averages, ⟨p₄⟩/4 + M·⟨p₂⟩/2 + ⟨p₁²⟩/4 equals 3E₁/4, the constant term of f. This is the normalisation condition ⟨f⟩ = 0. -/
theorem constant_term_cancels_mean_of_state_correction (M : ℝ) (hM : 0 < M) :
    M * (2 * M ^ 2 + 1) / 4 / 4 + M * (M ^ 2 / 2) / 2 + M / 2 / 4 = 3 * (M * (2 * M ^ 2 + 1) / 4) / 4 := by
  ring

/-- Twice the derivative of the first-order energy with respect to kap at kap = 1, the Hellmann–Feynman expression for the mean of p₂ in the perturbed state, equals E₀(1 − 2η). Here η = g(M + 1/(2M)) is the relative energy shift. -/
theorem twice_energy_derivative_in_trap_stiffness (M g : ℝ) (hM : 0 < M) (hg : 0 < g) :
    2 * deriv (fun kap ↦ √kap * M ^ 2 / 2 + g * M * (2 * M ^ 2 + 1) / (4 * kap)) 1 = M ^ 2 / 2 * (1 - 2 * g * (M + 1 / (2 * M))) := by
  have hder : HasDerivAt (fun kap ↦ √kap * M ^ 2 / 2 + g * M * (2 * M ^ 2 + 1) / (4 * kap)) _ 1 :=
    ((((hasDerivAt_id' _).sqrt (by positivity)).mul_const (M ^ 2)).div_const 2).fun_add ((hasDerivAt_const _ (g * M * (2 * M ^ 2 + 1))).fun_div ((hasDerivAt_id' _).const_mul 4) (by positivity))
  rw [hder.deriv]
  field_simp
  ring

/-- The contributions to ⟨f²⟩ from lifting one fermion by two levels, (4M⁴ + 5M²)/8, and by four levels, (M⁴ + 5M²)/64, add up to M²(33M² + 45)/64. -/
theorem sum_of_contributions_to_mean_square_state_correction (M : ℝ) (hM : 0 < M) :
    (4 * M ^ 4 + 5 * M ^ 2) / 8 + (M ^ 4 + 5 * M ^ 2) / 64 = M ^ 2 * (33 * M ^ 2 + 45) / 64 := by
  ring

end TrappedOneDimensionalFermionsWithA
